import Mathlib

/-!
# Square-root allocation of wafers between several treatments and one control

On semiconductor wafers, k treatments are each compared with one common control. Each wafer yields one measured value, whose error has mean zero and the same variance σ² in every group; errors of different wafers are uncorrelated. The difference between a treatment mean and the control mean then has the variance V = σ²(1/n + 1/q), where n is the number of wafers per treatment and q the number in the control. The total number of wafers is T = q + k·n, and r = q/n is the ratio of control size to treatment size. For three treatments of possibly unequal size, a, b and d are their numbers of wafers. All these quantities are treated as real numbers. The square-root allocation is r = √k, that is n = T/(k + √k).
-/

open Real

namespace SquareRootAllocationOfWafersBetween

/-- The scaled variance T·V/σ², written as (k + r)(1 + 1/r), equals the constant (1 + √k)² plus the term (r − √k)²/r. -/
theorem scaled_variance_eq_completed_square (k r : ℝ) (hk : 0 < k) (hr : 0 < r) :
    (k + r) * (1 + 1 / r) = (1 + √k) ^ 2 + (r - √k) ^ 2 / r := by
  grind

/-- At n = T/(k + √k), the derivatives with respect to n of the treatment term 1/n and the control term 1/(T − k·n) are equal and opposite. -/
theorem variance_rates_balance_at_sqrt_allocation (k T : ℝ) (hk : 0 < k) (hT : 0 < T) (hne : T - k * (T / (k + √k)) ≠ 0) :
    deriv (fun n ↦ 1 / n) (T / (k + √k)) = -deriv (fun n ↦ 1 / (T - k * n)) (T / (k + √k)) := by
  have hder1 : HasDerivAt (fun n ↦ 1 / n) _ (T / (k + √k)) :=
    (hasDerivAt_const _ 1).fun_div (hasDerivAt_id' _) (by positivity)
  have hder2 : HasDerivAt (fun n ↦ 1 / (T - k * n)) _ (T / (k + √k)) :=
    (hasDerivAt_const _ 1).fun_div (((hasDerivAt_id' _).const_mul k).const_sub T) (by positivity)
  rw [hder1.deriv, hder2.deriv]
  grind

/-- At the square-root allocation, V/σ² equals (1 + √k)²/T. -/
theorem variance_at_sqrt_allocation (k T : ℝ) (hk : 0 < k) (hT : 0 < T) (hne : T - k * (T / (k + √k)) ≠ 0) :
    1 / (T / (k + √k)) + 1 / (T - k * (T / (k + √k))) = (1 + √k) ^ 2 / T := by
  grind

/-- The ratio of the variance for equal groups to that for the square-root allocation, 2(k + 1)/(1 + √k)², equals 1 plus the square of (√k − 1)/(√k + 1). -/
theorem equal_groups_variance_ratio (k : ℝ) (hk : 0 < k) :
    2 * (k + 1) / (1 + √k) ^ 2 = 1 + ((√k - 1) / (√k + 1)) ^ 2 := by
  grind

/-- The scaled variance T·V/σ² for equal groups exceeds that for the ratio r by (r − 1)(k − r)/r, where a negative value means that equal groups have the smaller variance. -/
theorem scaled_variance_gain_over_equal_groups (k r : ℝ) (hk : 0 < k) (hr : 0 < r) :
    k + 1 - (r + k / r) = (r - 1) * (k - r) / r := by
  field_simp
  ring

/-- For three treatments, the total of the group sizes times the sum of their reciprocals equals 9 plus, for each pair of groups, the squared size difference divided by the product of the two sizes. -/
theorem three_treatment_sizes_reciprocal_sum_identity (a b d : ℝ) (ha : 0 < a) (hb : 0 < b) (hd : 0 < d) :
    (a + b + d) * (1 / a + 1 / b + 1 / d) = 9 + (a - b) ^ 2 / (a * b) + (a - d) ^ 2 / (a * d) + (b - d) ^ 2 / (b * d) := by
  field_simp
  ring

/-- When one control wafer is moved into each of the k treatments, V/σ² decreases by 1/(n(n + 1)) − k/(q(q − k)), where n and q are the group sizes before the move. -/
theorem variance_drop_moving_control_wafers_to_treatments (k n q : ℝ) (hk : 0 < k) (hn : 0 < n) (hq : 0 < q) (hne : q - k ≠ 0)
    (hne1 : q * (q - k) ≠ 0) :
    1 / n + 1 / q - 1 / (n + 1) - 1 / (q - k) = 1 / (n * (n + 1)) - k / (q * (q - k)) := by
  field_simp
  ring

end SquareRootAllocationOfWafersBetween
